import Mathlib

/-!
# Wronskian identities and the logarithmic derivative of a normalised partial wave

An electron moves in a sphere of radius b with a real, spherically symmetric, energy-independent potential (Rydberg units). The partial wave φ(E,r) solves the radial equation, is regular at the origin and is normalised in the sphere at every energy E. A prime means ∂/∂r, a dot ∂/∂E. At r = b, P0 = φ, P1 = φ′, Q0 = φ̇, Q1 = φ̇′, S0 = φ̈ and S1 = φ̈′. The surface Wronskian is W(f,g) = b²(f′g − fg′) and the logarithmic derivative is D[f] = b f′/f, both at r = b. The radial equation and normalisation give W(φ,φ̇) = 1, taken here as a premise; Q1w is the slope φ̇′(b) fixed by this relation. z is the energy offset in the two-term wave φ + zφ̇.
-/

open Real

namespace WronskianIdentitiesAndTheLogarithmicDerivative

/-- For positive boundary values and slopes of φ, φ̇ and φ̈, the surface Wronskians obey the algebraic identity φ(b) W(φ̇,φ̈) + φ̈(b) W(φ,φ̇) = φ̇(b) W(φ,φ̈), written with the common factor b² removed. -/
theorem three_wronskians_linear_relation (P0 P1 Q0 Q1 S0 S1 : ℝ) (hP0 : 0 < P0) (hP1 : 0 < P1) (hQ0 : 0 < Q0) (hQ1 : 0 < Q1)
    (hS0 : 0 < S0) (hS1 : 0 < S1) :
    P0 * (Q1 * S0 - Q0 * S1) + S0 * (P1 * Q0 - P0 * Q1) = Q0 * (P1 * S0 - P0 * S1) := by
  ring

/-- If W(φ,φ̇) = 1 and z, b, φ(b), φ′(b) and φ̇(b) are positive, then D[φ + zφ̇] − D[φ] = −z/[Γ(1 + βz)], where Γ = b φ(b)² and β = φ̇(b)/φ(b). -/
theorem two_term_wave_log_derivative_shift (z b P0 P1 Q0 Q1w : ℝ) (hz : 0 < z) (hb : 0 < b) (hP0 : 0 < P0) (hP1 : 0 < P1)
    (hQ0 : 0 < Q0) (eQ1w : Q1w = (P1 * Q0 - 1 / b ^ 2) / P0) :
    b * (P1 + z * Q1w) / (P0 + z * Q0) - b * P1 / P0 = (-z) / (b * P0 ^ 2 * (1 + z * Q0 / P0)) := by
  subst eQ1w
  field_simp
  ring

end WronskianIdentitiesAndTheLogarithmicDerivative
